import Mathlib

/-!
# Trap-limited deuterium diffusion in Li-doped ZnO

Deuterium in ZnO is either mobile (dilute, density cs, diffusivity Ds) or bound to immobile Li traps (density Ns), each holding at most one atom. The two populations are in local equilibrium with binding constant Ks, so the trap occupancy is θ = Ks·cs/(1 + Ks·cs) and the total density is u = cs + Ns·θ. Only mobile atoms carry flux, giving the effective diffusivity D_eff = Ds/(1 + b), where b = Ks·Ns/(1 + Ks·cs)². The trapped share of a small deuterium addition is f = b/(1 + b).

Further, bs is the inverse temperature 1/(k_B·T), Es the binding energy and Ms the migration energy. Where Es appears, densities are measured in units of the density of sites for mobile atoms, so Ks = exp(bs·Es). Where Ms appears, Ds is the constant prefactor of the mobile diffusivity Ds·exp(−bs·Ms). All these quantities are positive.
-/

open Real

namespace TrapLimitedDeuteriumDiffusionInLi

/-- The ratio of filled to empty traps, θ/(1 − θ), equals Ks·cs. -/
theorem filled_to_empty_trap_ratio (cs Ks : ℝ) (hcs : 0 < cs) (hKs : 0 < Ks) (hne : 1 - Ks * cs / (1 + Ks * cs) ≠ 0) :
    Ks * cs / (1 + Ks * cs) / (1 - Ks * cs / (1 + Ks * cs)) = Ks * cs := by
  field_simp
  ring

/-- The derivative of the total density u with respect to the mobile density is 1 + b. -/
theorem deriv_total_density_wrt_mobile_density (cs Ks Ns : ℝ) (hcs : 0 < cs) (hKs : 0 < Ks) (hNs : 0 < Ns) :
    deriv (fun cs ↦ cs + Ns * Ks * cs / (1 + Ks * cs)) cs = 1 + Ks * Ns / (1 + Ks * cs) ^ 2 := by
  have hder : HasDerivAt (fun cs ↦ cs + Ns * Ks * cs / (1 + Ks * cs)) _ cs :=
    (hasDerivAt_id' _).fun_add (((hasDerivAt_id' _).const_mul (Ns * Ks)).fun_div (((hasDerivAt_id' _).const_mul Ks).const_add 1) (by positivity))
  rw [hder.deriv]
  ring

/-- The derivative of the trapped density Ns·θ with respect to the mobile density is Ns·θ·(1 − θ)/cs. -/
theorem deriv_trapped_density_wrt_mobile_density (cs Ks Ns : ℝ) (hcs : 0 < cs) (hKs : 0 < Ks) (hNs : 0 < Ns) :
    deriv (fun cs ↦ Ns * Ks * cs / (1 + Ks * cs)) cs = Ns * (Ks * cs / (1 + Ks * cs)) * (1 - Ks * cs / (1 + Ks * cs)) / cs := by
  have hder : HasDerivAt (fun cs ↦ Ns * Ks * cs / (1 + Ks * cs)) _ cs :=
    ((hasDerivAt_id' _).const_mul (Ns * Ks)).fun_div (((hasDerivAt_id' _).const_mul Ks).const_add 1) (by positivity)
  rw [hder.deriv]
  field_simp

/-- At fixed mobile density, the logarithmic response of the effective diffusivity to the Li trap density is Ns·∂(ln D_eff)/∂Ns = −f. -/
theorem diffusivity_response_to_trap_density (cs Ks Ns Ds : ℝ) (hcs : 0 < cs) (hKs : 0 < Ks) (hNs : 0 < Ns) (hDs : 0 < Ds) :
    Ns * deriv (fun Ns ↦ log (Ds / (1 + Ks * Ns / (1 + Ks * cs) ^ 2))) Ns = (-Ks) * Ns / ((1 + Ks * cs) ^ 2 + Ks * Ns) := by
  have hder : HasDerivAt (fun Ns ↦ log (Ds / (1 + Ks * Ns / (1 + Ks * cs) ^ 2))) _ Ns :=
    ((hasDerivAt_const _ Ds).fun_div ((((hasDerivAt_id' _).const_mul Ks).div_const ((1 + Ks * cs) ^ 2)).const_add 1) (by positivity)).log (by positivity)
  rw [hder.deriv]
  field_simp
  ring

/-- The logarithmic response of the effective diffusivity to the mobile density is cs·∂(ln D_eff)/∂cs = 2θf. -/
theorem diffusivity_response_to_mobile_density (cs Ks Ns Ds : ℝ) (hcs : 0 < cs) (hKs : 0 < Ks) (hNs : 0 < Ns) (hDs : 0 < Ds) :
    cs * deriv (fun cs ↦ log (Ds / (1 + Ks * Ns / (1 + Ks * cs) ^ 2))) cs = 2 * (Ks * cs / (1 + Ks * cs)) * Ks * Ns / ((1 + Ks * cs) ^ 2 + Ks * Ns) := by
  have hder : HasDerivAt (fun cs ↦ log (Ds / (1 + Ks * Ns / (1 + Ks * cs) ^ 2))) _ cs :=
    ((hasDerivAt_const _ Ds).fun_div (((hasDerivAt_const _ (Ks * Ns)).fun_div ((((hasDerivAt_id' _).const_mul Ks).const_add 1).fun_pow 2) (by positivity)).const_add 1) (by positivity)).log (by positivity)
  rw [hder.deriv]
  field_simp
  ring

/-- At fixed mobile density and temperature, the derivative of ln D_eff with respect to the binding energy is −bs·f·(1 − 2θ). -/
theorem diffusivity_response_to_binding_energy (cs Ns Ds bs Es : ℝ) (hcs : 0 < cs) (hNs : 0 < Ns) (hDs : 0 < Ds) (hbs : 0 < bs)
    (hEs : 0 < Es) :
    deriv (fun Es ↦ log (Ds / (1 + exp (bs * Es) * Ns / (1 + exp (bs * Es) * cs) ^ 2))) Es = (-bs) * (exp (bs * Es) * Ns / ((1 + exp (bs * Es) * cs) ^ 2 + exp (bs * Es) * Ns)) * (1 - 2 * exp (bs * Es) * cs / (1 + exp (bs * Es) * cs)) := by
  have hder : HasDerivAt (fun Es ↦ log (Ds / (1 + exp (bs * Es) * Ns / (1 + exp (bs * Es) * cs) ^ 2))) _ Es :=
    ((hasDerivAt_const _ Ds).fun_div (((((hasDerivAt_id' _).const_mul bs).exp.mul_const Ns).fun_div (((((hasDerivAt_id' _).const_mul bs).exp.mul_const cs).const_add 1).fun_pow 2) (by positivity)).const_add 1) (by positivity)).log (by positivity)
  rw [hder.deriv]
  field_simp
  ring

/-- At fixed mobile density, the derivative of b with respect to the binding constant vanishes at Ks = 1/cs, where the traps are half full. -/
theorem trapping_ratio_stationary_at_half_filling (cs Ns : ℝ) (hcs : 0 < cs) (hNs : 0 < Ns) :
    deriv (fun Ks ↦ Ks * Ns / (1 + Ks * cs) ^ 2) (1 / cs) = 0 := by
  have hder : HasDerivAt (fun Ks ↦ Ks * Ns / (1 + Ks * cs) ^ 2) _ (1 / cs) :=
    ((hasDerivAt_id' _).mul_const Ns).fun_div ((((hasDerivAt_id' _).mul_const cs).const_add 1).fun_pow 2) (by positivity)
  rw [hder.deriv]
  field_simp
  ring

/-- At half filling, Ks = 1/cs, the effective diffusivity equals Ds/(1 + Ns/(4·cs)). -/
theorem effective_diffusivity_at_half_filling (cs Ns Ds : ℝ) (hcs : 0 < cs) (hNs : 0 < Ns) (hDs : 0 < Ds) :
    Ds / (1 + 1 / cs * Ns / (1 + 1 / cs * cs) ^ 2) = Ds / (1 + Ns / (4 * cs)) := by
  field_simp
  ring

/-- At fixed mobile density, the apparent activation energy −∂(ln D_eff)/∂bs equals Ms + f·(1 − 2θ)·Es. -/
theorem activation_energy_at_fixed_mobile_density (cs Ns Ds bs Es Ms : ℝ) (hcs : 0 < cs) (hNs : 0 < Ns) (hDs : 0 < Ds) (hbs : 0 < bs)
    (hEs : 0 < Es) (hMs : 0 < Ms) :
    -deriv (fun bs ↦ log (Ds * exp ((-bs) * Ms) / (1 + exp (bs * Es) * Ns / (1 + exp (bs * Es) * cs) ^ 2))) bs = Ms + exp (bs * Es) * Ns / ((1 + exp (bs * Es) * cs) ^ 2 + exp (bs * Es) * Ns) * (1 - 2 * exp (bs * Es) * cs / (1 + exp (bs * Es) * cs)) * Es := by
  have hder : HasDerivAt (fun bs ↦ log (Ds * exp ((-bs) * Ms) / (1 + exp (bs * Es) * Ns / (1 + exp (bs * Es) * cs) ^ 2))) _ bs :=
    ((((hasDerivAt_id' _).fun_neg.mul_const Ms).exp.const_mul Ds).fun_div (((((hasDerivAt_id' _).mul_const Es).exp.mul_const Ns).fun_div (((((hasDerivAt_id' _).mul_const Es).exp.mul_const cs).const_add 1).fun_pow 2) (by positivity)).const_add 1) (by positivity)).log (by positivity)
  rw [hder.deriv]
  field_simp
  ring

/-- At fixed mobile and trap densities, the total density responds to the binding constant as Ks·∂u/∂Ks = cs·b. -/
theorem total_density_response_to_binding_constant (cs Ks Ns : ℝ) (hcs : 0 < cs) (hKs : 0 < Ks) (hNs : 0 < Ns) :
    Ks * deriv (fun Ks ↦ cs + Ns * Ks * cs / (1 + Ks * cs)) Ks = cs * Ks * Ns / (1 + Ks * cs) ^ 2 := by
  have hder : HasDerivAt (fun Ks ↦ cs + Ns * Ks * cs / (1 + Ks * cs)) _ Ks :=
    ((((hasDerivAt_id' _).const_mul Ns).mul_const cs).fun_div (((hasDerivAt_id' _).mul_const cs).const_add 1) (by positivity)).const_add cs
  rw [hder.deriv]
  ring

/-- The expression 1 − 2θ/(1 + b), which multiplies f·Es in the activation energy at fixed total density, equals (1 − θ)·(1 + Ks·(Ns − u))/(1 + b). -/
theorem sealed_crystal_coefficient_factorization (cs Ks Ns : ℝ) (hcs : 0 < cs) (hKs : 0 < Ks) (hNs : 0 < Ns) :
    1 - 2 * (Ks * cs / (1 + Ks * cs)) / (1 + Ks * Ns / (1 + Ks * cs) ^ 2) = (1 - Ks * cs / (1 + Ks * cs)) * (1 + Ks * (Ns - cs - Ns * Ks * cs / (1 + Ks * cs))) / (1 + Ks * Ns / (1 + Ks * cs) ^ 2) := by
  field_simp
  ring

/-- The mobile density and the total density u satisfy Ks·cs² + (1 + Ks·(Ns − u))·cs − u = 0. -/
theorem mobile_density_satisfies_quadratic (cs Ks Ns : ℝ) (hcs : 0 < cs) (hKs : 0 < Ks) (hNs : 0 < Ns) :
    Ks * cs ^ 2 + (1 + Ks * (Ns - (cs + Ns * Ks * cs / (1 + Ks * cs)))) * cs - (cs + Ns * Ks * cs / (1 + Ks * cs)) = 0 := by
  field_simp
  ring

end TrapLimitedDeuteriumDiffusionInLi
